import Mathlib

/-!
# Oxygen balance and etch contrast of polymer blocks under argon ions

Two polymer blocks, A (removed) and B (remaining), etch steadily under the same argon ion flux. Each ion ejects the same number of carbon atoms beyond those leaving bound to polymer oxygen; hydrogen and oxygen cost no further ions. Both blocks have equal atomic density. A repeat unit has N atoms, N_C of them carbon and N_O oxygen. If each oxygen atom carries away 1 − δ carbon atoms on average, the etch rate is proportional to N/(N_C − (1 − δ)N_O).

The contrast S is the etch rate of A divided by that of B, and S₀ is its value at zero deficits δ. The deficits of A and B are dA and dB; rA and rB are their values of N_O/(N_C − N_O). Then S/S₀ = (1 + rB·dB)/(1 + rA·dA). For PEO (C₂H₄O), PS (C₈H₈) and PMMA (C₅H₈O₂), x is the deficit of each oxygen-containing polymer.
-/

open Real

namespace OxygenBalanceAndEtchContrastOf

/-- With zero deficit in the remaining block, the derivative of S/S₀ with respect to the removed block's deficit dA, taken at dA = 0, is −rA. -/
theorem deriv_relative_contrast_removed_block_deficit (rA rB : ℝ) (hrA : 0 < rA) (hrB : 0 < rB) (hne : 1 + rA * 0 ≠ 0) :
    deriv (fun dA ↦ (1 + rB * 0) / (1 + rA * dA)) 0 = -rA := by
  have hder : HasDerivAt (fun dA ↦ (1 + rB * 0) / (1 + rA * dA)) _ 0 :=
    (hasDerivAt_const _ (1 + rB * 0)).fun_div (((hasDerivAt_id' _).const_mul rA).const_add 1) (by positivity)
  rw [hder.deriv]
  ring

/-- With zero deficit in the removed block, the derivative of S/S₀ with respect to the remaining block's deficit dB, taken at dB = 0, is rB. -/
theorem deriv_relative_contrast_remaining_block_deficit (rA rB : ℝ) (hrA : 0 < rA) (hrB : 0 < rB) (hne : 1 + rA * 0 ≠ 0) :
    deriv (fun dB ↦ (1 + rB * dB) / (1 + rA * 0)) 0 = rB := by
  have hder : HasDerivAt (fun dB ↦ (1 + rB * dB) / (1 + rA * 0)) _ 0 :=
    (((hasDerivAt_id' _).const_mul rB).const_add 1).div_const (1 + rA * 0)
  rw [hder.deriv]
  ring

/-- For a positive deficit x of PEO, the contrast of PEO over PS equals its first-order form 7/2 · (1 − x) plus the remainder 7/2 · x²/(1 + x). -/
theorem peo_ps_contrast_eq_first_order_add_remainder (x : ℝ) (hx : 0 < x) (hne : 2 - (1 - x) ≠ 0) :
    7 / (2 - (1 - x)) / (16 / 8) = 7 / 2 * (1 - x + x ^ 2 / (1 + x)) := by
  field_simp
  ring

/-- For the same positive deficit x in PEO and PMMA, the etch rate of PEO divided by that of PMMA is 7(3 + 2x)/(15(1 + x)). -/
theorem peo_pmma_etch_rate_ratio (x : ℝ) (hx : 0 < x) :
    7 / (1 + x) / (15 / (3 + 2 * x)) = 7 * (3 + 2 * x) / (15 * (1 + x)) := by
  field_simp

end OxygenBalanceAndEtchContrastOf
